import Mathlib

/-!
# Hole trapping at an illuminated silicon/oxide interface

In a graphene phototransistor, light creates electron–hole pairs in silicon, and traps at the Si/SiO₂ interface capture holes. There are NT traps per area, each holding at most one hole. Under a uniform photon flux fl (photons per area and time), empty traps would capture et·fl holes per area and time; partial filling multiplies this rate by the empty fraction. A trapped hole escapes with probability 1/ta per time. The constant et is thus the number of holes captured per photon when all traps are empty.

The flux fs = NT/(et·ta) is the saturation flux, nss the steady density of trapped holes per area, non their density at time t after the light is switched on, and tr = ta/(1 + fl/fs) the response time. For a small flux modulation of angular frequency om about fl, dn is the deviation of the trapped density from nss, divided by the modulation amplitude of the flux.
-/

open Real

namespace HoleTrappingAtAnIlluminatedSilicon

/-- At the trapped-hole density nss = et·fl·ta/(1 + fl/fs), the capture rate of holes equals their release rate. -/
theorem capture_balances_release_at_steady_density (et fl ta NT fs nss : ℝ) (het : 0 < et) (hfl : 0 < fl) (hta : 0 < ta) (hNT : 0 < NT)
    (efs : fs = NT / (et * ta)) (enss : nss = et * fl * ta / (1 + fl / fs)) :
    et * fl * (1 - nss / NT) = nss / ta := by
  subst enss efs
  field_simp
  ring

/-- The trapped-hole density nss·(1 − exp(−t/tr)) satisfies the rate equation under constant flux: its time derivative equals the capture rate minus the release rate. -/
theorem switch_on_density_satisfies_rate_equation (et fl ta NT t fs nss tr non : ℝ) (het : 0 < et) (hfl : 0 < fl) (hta : 0 < ta)
    (hNT : 0 < NT) (ht : 0 < t) (efs : fs = NT / (et * ta))
    (enss : nss = et * fl * ta / (1 + fl / fs)) (etr : tr = ta / (1 + fl / fs))
    (enon : non = nss * (1 - exp ((-t) / tr))) :
    deriv (fun t ↦ et * fl * ta / (1 + fl / (NT / (et * ta))) * (1 - exp ((-t) / (ta / (1 + fl / (NT / (et * ta))))))) t = et * fl * (1 - non / NT) - non / ta := by
  subst enon etr enss efs
  have hder : HasDerivAt (fun t ↦ et * fl * ta / (1 + fl / (NT / (et * ta))) * (1 - exp ((-t) / (ta / (1 + fl / (NT / (et * ta))))))) _ t :=
    (((hasDerivAt_id' _).fun_neg.div_const (ta / (1 + fl / (NT / (et * ta))))).exp.const_sub 1).const_mul (et * fl * ta / (1 + fl / (NT / (et * ta))))
  rw [hder.deriv]
  field_simp
  ring

/-- The oscillating deviation dn satisfies the linearized rate equation: its time derivative equals the modulated capture term et·(1 − nss/NT)·cos(om·t) minus the relaxation term dn/tr. -/
theorem modulated_density_satisfies_linearized_rate_equation (et fl ta NT t om fs tr dn nss : ℝ) (het : 0 < et) (hfl : 0 < fl) (hta : 0 < ta)
    (hNT : 0 < NT) (ht : 0 < t) (hom : 0 < om) (efs : fs = NT / (et * ta))
    (etr : tr = ta / (1 + fl / fs))
    (edn : dn = et * ta / (1 + fl / fs) ^ 2 * (cos (om * t) + om * tr * sin (om * t)) / (1 + om ^ 2 * tr ^ 2))
    (enss : nss = et * fl * ta / (1 + fl / fs)) :
    deriv (fun t ↦ et * ta / (1 + fl / (NT / (et * ta))) ^ 2 * (cos (om * t) + om * (ta / (1 + fl / (NT / (et * ta)))) * sin (om * t)) / (1 + om ^ 2 * (ta / (1 + fl / (NT / (et * ta)))) ^ 2)) t = et * (1 - nss / NT) * cos (om * t) - dn / tr := by
  subst enss edn etr efs
  have hder : HasDerivAt (fun t ↦ et * ta / (1 + fl / (NT / (et * ta))) ^ 2 * (cos (om * t) + om * (ta / (1 + fl / (NT / (et * ta)))) * sin (om * t)) / (1 + om ^ 2 * (ta / (1 + fl / (NT / (et * ta)))) ^ 2)) _ t :=
    ((((hasDerivAt_id' _).const_mul om).cos.fun_add (((hasDerivAt_id' _).const_mul om).sin.const_mul (om * (ta / (1 + fl / (NT / (et * ta))))))).const_mul (et * ta / (1 + fl / (NT / (et * ta))) ^ 2)).div_const (1 + om ^ 2 * (ta / (1 + fl / (NT / (et * ta)))) ^ 2)
  rw [hder.deriv]
  field_simp
  ring

end HoleTrappingAtAnIlluminatedSilicon
